import Mathlib

/-!
# Work-function variance and electron potential in a double-gate silicon fin

A silicon fin lies between two parallel metal gates at z = −T/2 and z = T/2, where T > 0 is the gate separation. Each gate consists of grains that take one of two work functions. D is the higher work function minus the lower one, and p > 0 is the probability of the higher one, so that the lower one has probability 1 − p.

The electron density in the gap has a ceiling n_max, and the permittivity ε is uniform. With the elementary charge q > 0, g = q·n_max/ε. A gap filled uniformly with electrons at this ceiling adds the potential −(g/2)(T²/4 − z²), which vanishes on both gates.
-/

open Real

namespace WorkFunctionVarianceAndElectronPotential

/-- The higher work function lies (1 − p)D above the mean and the lower one pD below it. Weighting the squares of these deviations with their probabilities gives the variance p(1 − p)D². -/
theorem variance_of_two_valued_work_function (D p : ℝ) (hp : 0 < p) :
    p * ((1 - p) * D) ^ 2 + (1 - p) * (p * D) ^ 2 = p * (1 - p) * D ^ 2 := by
  ring

/-- At the midplane z = 0, the parabolic potential of the uniformly filled gap has the value −gT²/8. -/
theorem midplane_potential_of_uniform_electron_filling (T g : ℝ) (hT : 0 < T) (hg : 0 < g) :
    (-(g / 2)) * (T ^ 2 / 4 - 0 ^ 2) = (-g) * T ^ 2 / 8 := by
  ring

end WorkFunctionVarianceAndElectronPotential
